import Mathlib

/-!
# Current exponent of solder joint life with void nucleation and growth

A solder joint under a constant current density j fails in two successive stages. A void nucleates in the time a/j² and then grows to an open in the time b/j, so the life at fixed joint temperature is t = a/j² + b/j. The coefficients a and b are positive and do not depend on j. The local current exponent is −d ln t/d ln j, written as −j times the derivative of ln t with respect to j.

With Joule heating, the joint temperature is T = Ts + r·j², where Ts is its value without heating and r is the temperature rise per j². Both stage times then carry the additional factor exp(Q/(kb·T)), with activation energy Q and Boltzmann constant kb, and a and b are the coefficients without this factor.
-/

open Real

namespace CurrentExponentOfSolderJointLife

/-- At fixed joint temperature, the local current exponent of the life is one plus the share of the life spent in void nucleation. -/
theorem current_exponent_eq_one_add_nucleation_share (a b j : ℝ) (ha : 0 < a) (hb : 0 < b) (hj : 0 < j) :
    (-j) * deriv (fun j ↦ log (a / j ^ 2 + b / j)) j = 1 + a / j ^ 2 / (a / j ^ 2 + b / j) := by
  have hder : HasDerivAt (fun j ↦ log (a / j ^ 2 + b / j)) _ j :=
    (((hasDerivAt_const _ a).fun_div ((hasDerivAt_id' _).fun_pow 2) (by positivity)).fun_add ((hasDerivAt_const _ b).fun_div (hasDerivAt_id' _) (by positivity))).log (by positivity)
  rw [hder.deriv]
  field_simp
  ring

/-- At fixed joint temperature, the local current exponent is 1 + 1/(1 + j/j*), where j* = a/b is the current density at which nucleation and growth take equal times. -/
theorem current_exponent_eq_in_terms_of_current_density (a b j : ℝ) (ha : 0 < a) (hb : 0 < b) (hj : 0 < j) :
    (-j) * deriv (fun j ↦ log (a / j ^ 2 + b / j)) j = 1 + 1 / (1 + j * b / a) := by
  have hder : HasDerivAt (fun j ↦ log (a / j ^ 2 + b / j)) _ j :=
    (((hasDerivAt_const _ a).fun_div ((hasDerivAt_id' _).fun_pow 2) (by positivity)).fun_add ((hasDerivAt_const _ b).fun_div (hasDerivAt_id' _) (by positivity))).log (by positivity)
  rw [hder.deriv]
  field_simp
  ring

/-- With Joule heating, the apparent current exponent is the fixed-temperature exponent 1 + a/(a + b·j) plus the term 2·Q·r·j²/(kb·T²), where T = Ts + r·j² is the joint temperature. -/
theorem apparent_current_exponent_with_joule_heating (a b j Q Ts r kb : ℝ) (ha : 0 < a) (hb : 0 < b) (hj : 0 < j) (hQ : 0 < Q) (hTs : 0 < Ts)
    (hr : 0 < r) (hkb : 0 < kb) :
    (-j) * deriv (fun j ↦ log (a / j ^ 2 + b / j) + Q / (kb * (Ts + r * j ^ 2))) j = 1 + a / (a + b * j) + 2 * Q * r * j ^ 2 / (kb * (Ts + r * j ^ 2) ^ 2) := by
  have hder : HasDerivAt (fun j ↦ log (a / j ^ 2 + b / j) + Q / (kb * (Ts + r * j ^ 2))) _ j :=
    ((((hasDerivAt_const _ a).fun_div ((hasDerivAt_id' _).fun_pow 2) (by positivity)).fun_add ((hasDerivAt_const _ b).fun_div (hasDerivAt_id' _) (by positivity))).log (by positivity)).fun_add ((hasDerivAt_const _ Q).fun_div (((((hasDerivAt_id' _).fun_pow 2).const_mul r).const_add Ts).const_mul kb) (by positivity))
  rw [hder.deriv]
  field_simp
  ring

end CurrentExponentOfSolderJointLife
